import Mathlib

/-!
# Work terms and solvent reorganisation in electron transfer

An oxidised ion O takes up an electron at a metal electrode held at the formal potential and becomes R. The initial and final free energies are quadratic in the nuclear coordinates, with the same force constants. wO and wR are the positive works of bringing O and R from the bulk to the reaction site, and lam is the reorganisation energy. The free energy change at the site is wR − wO.

The solvent reorganisation is described by a linear model with a charge Q and one slow polarisation coordinate p, whose free energy is ca·Q²/2 − cc·Q·p + kk·p²/2. Here ca/2 is the coefficient of Q² at fixed p, with the fast polarisation included, cc is the coupling of charge to p, and kk is the force constant of p. Q1 and Q2 are the positive initial and final charges. At equilibrium p = cc·Q/kk.
-/

open Real

namespace WorkTermsAndSolventReorganisationIn

/-- The work of bringing O to the electrode plus the quadratic barrier for the free energy change wR − wO equals a quarter of the reorganisation energy plus a work term. This work term is the mean of the two works plus (wR − wO)²/(4·lam). -/
theorem electrode_activation_energy_eq_quarter_reorganisation_add_work (wO wR lam : ℝ) (hwO : 0 < wO) (hwR : 0 < wR) (hlam : 0 < lam) :
    wO + (lam + wR - wO) ^ 2 / (4 * lam) = lam / 4 + (wO + wR) / 2 + (wR - wO) ^ 2 / (4 * lam) := by
  field_simp
  ring

/-- At charge Q2, the free energy with the slow polarisation still at its equilibrium for Q1, less that with it relaxed to Q2, equals a difference of two charging works for the charge change Q2 − Q1. These are the work with only the fast polarisation responding and, subtracted from it, the work with the slow polarisation relaxed as well. -/
theorem solvent_reorganisation_eq_fast_sub_relaxed_charging_work (Q1 Q2 ca cc kk : ℝ) (hQ1 : 0 < Q1) (hQ2 : 0 < Q2) (hca : 0 < ca) (hcc : 0 < cc)
    (hkk : 0 < kk) :
    ca * Q2 ^ 2 / 2 - cc * Q2 * (cc * Q1 / kk) + kk * (cc * Q1 / kk) ^ 2 / 2 - (ca * Q2 ^ 2 / 2 - cc * Q2 * (cc * Q2 / kk) + kk * (cc * Q2 / kk) ^ 2 / 2) = ca * (Q2 - Q1) ^ 2 / 2 - (ca - cc ^ 2 / kk) * (Q2 - Q1) ^ 2 / 2 := by
  field_simp
  ring

end WorkTermsAndSolventReorganisationIn
